import Mathlib

/-!
# Dipole matrix elements, oscillator strengths and absorption for a particle in a box

A particle of mass ms is confined between impenetrable walls a distance L apart; hb is ħ. The final and initial quantum numbers a and b are treated as positive reals. For odd a + b, the position matrix element is taken as −(2L/π²)[1/(a − b)² − 1/(a + b)²]; x is its magnitude. With om the transition's angular frequency, the oscillator strength is f = 2·ms·om·x²/hb = 64a²b²/[π²(a² − b²)³]. With u = a − b, the f-sum rule is derived from π²f = g(u) + g(−a − b), where g(u) = 8b/u³ + 4/u² − 4/(bu). For absorption by electrons of charge −ee in a film of thickness L, an electric field Efield·cos ωt acts along the film normal, and Fermi's golden rule is assumed.
-/

open Real

namespace DipoleMatrixElementsOscillatorStrengthsAnd

/-- The expression −(2L/π²)[1/(a − b)² − 1/(a + b)²] for the position matrix element between levels of opposite parity equals −8Lab/[π²(a² − b²)²]. -/
theorem dipole_element_as_single_fraction (a b L : ℝ) (ha : 0 < a) (hb : 0 < b) (hL : 0 < L) (hne : (a - b) ^ 2 ≠ 0)
    (hne1 : π ^ 2 * (a ^ 2 - b ^ 2) ^ 2 ≠ 0) :
    (-2) * L / π ^ 2 * (1 / (a - b) ^ 2 - 1 / (a + b) ^ 2) = (-8) * L * a * b / (π ^ 2 * (a ^ 2 - b ^ 2) ^ 2) := by
  grind

/-- The function 8b(b + u)²/(2b + u)³, which multiplies 8b/u³ in π²f at a = b + u, has derivative 1/(2b) with respect to u at u = 0. -/
theorem triple_pole_cofactor_derivative_at_zero (b : ℝ) (hb : 0 < b) (hne : (2 * b + 0) ^ 3 ≠ 0) :
    deriv (fun u ↦ 8 * b * (b + u) ^ 2 / (2 * b + u) ^ 3) 0 = 1 / (2 * b) := by
  have hder : HasDerivAt (fun u ↦ 8 * b * (b + u) ^ 2 / (2 * b + u) ^ 3) _ 0 :=
    ((((hasDerivAt_id' _).const_add b).fun_pow 2).const_mul (8 * b)).fun_div (((hasDerivAt_id' _).const_add (2 * b)).fun_pow 3) (by positivity)
  rw [hder.deriv]
  field_simp
  ring

/-- The function g(u) = 8b/u³ + 4/u² − 4/(bu) is zero at u = −b. -/
theorem principal_part_vanishes_at_minus_initial_level (b : ℝ) (hb : 0 < b) (hne : (-b) ^ 3 ≠ 0) (hne1 : (-b) ^ 2 ≠ 0) (hne2 : b * (-b) ≠ 0) :
    8 * b / (-b) ^ 3 + 4 / (-b) ^ 2 - 4 / (b * (-b)) = 0 := by
  field_simp
  ring

/-- For the neighbouring levels b and b + 1, the expression for the magnitude of the position matrix element equals (2L/π²)[1 − 1/(2b + 1)²]. -/
theorem neighbouring_level_dipole_magnitude (b L : ℝ) (hb : 0 < b) (hL : 0 < L) (hne : π ^ 2 * ((b + 1) ^ 2 - b ^ 2) ^ 2 ≠ 0) :
    8 * L * b * (b + 1) / (π ^ 2 * ((b + 1) ^ 2 - b ^ 2) ^ 2) = 2 * L / π ^ 2 * (1 - 1 / (2 * b + 1) ^ 2) := by
  grind

/-- For the transition b → b + 1, the expression for the oscillator strength equals (4/π²)(w − 2/w + 1/w³), with w = 2b + 1. -/
theorem neighbouring_level_oscillator_strength (b : ℝ) (hb : 0 < b) (hne : π ^ 2 * ((b + 1) ^ 2 - b ^ 2) ^ 3 ≠ 0) :
    64 * b ^ 2 * (b + 1) ^ 2 / (π ^ 2 * ((b + 1) ^ 2 - b ^ 2) ^ 3) = 4 / π ^ 2 * (2 * b + 1 - 2 / (2 * b + 1) + 1 / (2 * b + 1) ^ 3) := by
  grind

/-- For the coupling ee·Efield·x/2, the coefficient of δ(ω − om) in the golden-rule rate, (2π/hb)(ee·Efield·x/2)²/hb, equals π·ee²·Efield²·x²/(2·hb²). -/
theorem golden_rule_rate_coefficient (x hb ee Efield : ℝ) (hx : 0 < x) (hhb : 0 < hb) (hee : 0 < ee) (hEfield : 0 < Efield) :
    2 * π / hb * (ee * Efield * x / 2) ^ 2 / hb = π * ee ^ 2 * Efield ^ 2 * x ^ 2 / (2 * hb ^ 2) := by
  ring

/-- The photon energy hb·om times the rate coefficient π·ee²·Efield²·x²/(2·hb²) equals π·ee²·Efield²/(4·ms) times the oscillator strength 2·ms·om·x²/hb. -/
theorem power_coefficient_in_terms_of_oscillator_strength (x hb ms om ee Efield : ℝ) (hx : 0 < x) (hhb : 0 < hb) (hms : 0 < ms) (hom : 0 < om)
    (hee : 0 < ee) (hEfield : 0 < Efield) :
    hb * om * π * ee ^ 2 * Efield ^ 2 * x ^ 2 / (2 * hb ^ 2) = π * ee ^ 2 * Efield ^ 2 / (4 * ms) * (2 * ms * om * x ^ 2 / hb) := by
  field_simp
  ring

end DipoleMatrixElementsOscillatorStrengthsAnd
